import Mathlib

/-!
# The T³ term in the heat capacity of an ideal Fermi gas: algebraic steps

Noninteracting fermions at fixed number and volume have density of states g(ε). At the Fermi energy en, g0 = g, g1 = dg/dε and g2 = d²g/dε², all assumed positive where they appear. Further, th = kT, Ath = π²(kT)²/6, tau = g0·th, and Kc = (g1/g0)²/2 − 7g2/(10g0), whose first term comes from fixing the particle number.

The level numbered x from the Fermi energy lies at en + x/g0 + a2·x² + a3·x³ + …, and Qⱼ sums xʲ times the occupation change from the ground state. Fth is the free energy minus the ground-state energy through order T⁴: Fth = −Ath·g0 + a3⟨Q₃⟩ − a2²⟨Q₂²⟩/(2th). This cumulant expansion, the thermal averages for equally spaced levels ⟨Q₃⟩ = 7π⁴tau⁴/60 and ⟨Q₂²⟩ = 16π⁴tau⁵/45, and the expressions for a2 and a3 are taken as premises.
-/

open Real

namespace TheTTermInTheHeat

/-- The fourth-order Sommerfeld coefficient 7π⁴(kT)⁴/360 equals 7/10 times the square of the second-order coefficient π²(kT)²/6. -/
theorem sommerfeld_fourth_order_coefficient_from_second_order (th : ℝ) (hth : 0 < th) :
    7 * π ^ 4 * th ^ 4 / 360 = 7 * (π ^ 2 * th ^ 2 / 6) ^ 2 / 10 := by
  ring

/-- With a2, a3 and tau inserted, the T⁴ part of the free energy, Fth + Ath·g0, equals π⁴(kT)⁴ times the difference of 7(3g1²/g0 − g2)/360, from the mean of Q₃, and 2g1²/(45g0), from the variance of Q₂. -/
theorem quartic_free_energy_as_mean_and_variance_terms (g0 g1 g2 th Ath a2 a3 tau Fth : ℝ) (hg0 : 0 < g0) (hg1 : 0 < g1) (hg2 : 0 < g2)
    (hth : 0 < th) (eAth : Ath = π ^ 2 * th ^ 2 / 6) (ea2 : a2 = (-g1) / (2 * g0 ^ 3))
    (ea3 : a3 = (3 * g1 ^ 2 - g0 * g2) / (6 * g0 ^ 5)) (etau : tau = g0 * th)
    (eFth : Fth = (-Ath) * g0 + a3 * 7 * π ^ 4 * tau ^ 4 / 60 - a2 ^ 2 * (16 * π ^ 4 * tau ^ 5 / 45) / (2 * th)) :
    Fth + Ath * g0 = π ^ 4 * th ^ 4 * (7 * (3 * g1 ^ 2 / g0 - g2) / 360 - 2 * g1 ^ 2 / (45 * g0)) := by
  subst eFth etau ea3 ea2 eAth
  field_simp
  ring

/-- In terms of the slope g1 and curvature g2 of the density of states, the T⁴ part of the free energy equals π⁴(kT)⁴[g1²/(72g0) − 7g2/360]. -/
theorem quartic_free_energy_as_slope_and_curvature_terms (g0 g1 g2 th Ath a2 a3 tau Fth : ℝ) (hg0 : 0 < g0) (hg1 : 0 < g1) (hg2 : 0 < g2)
    (hth : 0 < th) (eAth : Ath = π ^ 2 * th ^ 2 / 6) (ea2 : a2 = (-g1) / (2 * g0 ^ 3))
    (ea3 : a3 = (3 * g1 ^ 2 - g0 * g2) / (6 * g0 ^ 5)) (etau : tau = g0 * th)
    (eFth : Fth = (-Ath) * g0 + a3 * 7 * π ^ 4 * tau ^ 4 / 60 - a2 ^ 2 * (16 * π ^ 4 * tau ^ 5 / 45) / (2 * th)) :
    Fth + Ath * g0 = π ^ 4 * th ^ 4 * (g1 ^ 2 / (72 * g0) - 7 * g2 / 360) := by
  subst eFth etau ea3 ea2 eAth
  field_simp
  ring

/-- The cumulant expression for the thermal free energy through order T⁴ equals −Ath·g0 + Ath²·g0·Kc. -/
theorem thermal_free_energy_in_terms_of_kc (g0 g1 g2 th Ath a2 a3 tau Fth Kc : ℝ) (hg0 : 0 < g0) (hg1 : 0 < g1) (hg2 : 0 < g2)
    (hth : 0 < th) (eAth : Ath = π ^ 2 * th ^ 2 / 6) (ea2 : a2 = (-g1) / (2 * g0 ^ 3))
    (ea3 : a3 = (3 * g1 ^ 2 - g0 * g2) / (6 * g0 ^ 5)) (etau : tau = g0 * th)
    (eFth : Fth = (-Ath) * g0 + a3 * 7 * π ^ 4 * tau ^ 4 / 60 - a2 ^ 2 * (16 * π ^ 4 * tau ^ 5 / 45) / (2 * th))
    (eKc : Kc = (g1 / g0) ^ 2 / 2 - 7 * g2 / (10 * g0)) :
    Fth = (-Ath) * g0 + Ath ^ 2 * g0 * Kc := by
  subst eKc eFth etau ea3 ea2 eAth
  field_simp
  ring

/-- For the square-root density of states of a parabolic band, half the squared logarithmic derivative at a positive Fermi energy en, which is the fixed-number term of Kc, equals 1/(8·en²). -/
theorem fixed_number_term_for_parabolic_band (en : ℝ) (hen : 0 < en) :
    (deriv (fun en ↦ √en) en / √en) ^ 2 / 2 = 1 / (8 * en ^ 2) := by
  have hder : HasDerivAt (fun en ↦ √en) _ en :=
    (hasDerivAt_id' _).sqrt (by positivity)
  rw [hder.deriv]
  grind

end TheTTermInTheHeat
